import Mathlib

/-!
# Neutron polarisation rotation in a two-site antiferromagnet: inverting the magnetic-to-nuclear amplitude ratio

Polarised neutrons scatter elastically, in the first Born approximation, from a two-site antiferromagnet with unpolarised nuclei. The scattering vector lies along x and the moments along ±y. Nuclear and magnetic amplitudes are in quadrature: the 180° domain s = ±1 scatters with N(1 + isγσ_y), where N is the nuclear structure factor, σ_y a Pauli matrix and γ real. The domains have volume fractions (1 ± η)/2 and scatter incoherently. The polarisation along y is then preserved, while the x and z components transform with the diagonal element C = (1 − γ²)/(1 + γ²) and the off-diagonal elements ∓D, where D = 2ηγ/(1 + γ²).

In both theorems, aa is γ, taken positive: the ratio of the moduli of the magnetic and nuclear amplitudes. Thus (1 − aa²)/(1 + aa²) is C, and 2·aa/(1 + aa²) is the factor multiplying η in D.
-/

open Real

namespace NeutronPolarisationRotationInATwo

/-- Replacing a positive amplitude ratio γ by 1/γ reverses the sign of the diagonal element C = (1 − γ²)/(1 + γ²). -/
theorem diagonal_element_changes_sign_under_reciprocal_ratio (aa : ℝ) (haa : 0 < aa) :
    (1 - (1 / aa) ^ 2) / (1 + (1 / aa) ^ 2) = -((1 - aa ^ 2) / (1 + aa ^ 2)) := by
  field_simp
  ring

/-- Replacing a positive amplitude ratio γ by 1/γ leaves unchanged the factor 2γ/(1 + γ²), which multiplies the domain imbalance η in the off-diagonal element D. -/
theorem off_diagonal_factor_unchanged_under_reciprocal_ratio (aa : ℝ) (haa : 0 < aa) :
    2 * (1 / aa) / (1 + (1 / aa) ^ 2) = 2 * aa / (1 + aa ^ 2) := by
  field_simp
  ring

end NeutronPolarisationRotationInATwo
